import Mathlib

/-!
# Net flux of radicals to a partly absorbing wall

Radicals diffuse through a gas to a wall that removes each arriving radical with probability g and returns the others as radicals. Gas and wall share one temperature.

In the velocity distribution, x is the position along the normal pointing into the wall (surface at x = 0), u the velocity along it, and s = √(k_BT/m) for radicals of mass m. The density is n + G·x, with n its value at x = 0 and G its slope. Collisions restore the Maxwell distribution Mx of u within the relaxation time tau; fd is the density of radicals per unit of u.

For the gap, n1 is the radical density held at a source plane, L1 the distance from there to the wall, D1 the diffusion coefficient and v1 the mean speed. Js is the steady flux into the wall for the wall law flux = (density at the wall)·(v1/4)·g/(1 − g/2), and Jp the flux without the divisor 1 − g/2.
-/

open Real

namespace NetFluxOfRadicalsToA

/-- For a linear density profile, the distribution (n + G·x − tau·u·G)·Mx satisfies the steady kinetic equation in which collisions relax it towards the local Maxwell distribution. -/
theorem linear_profile_solves_relaxation_equation (u x G s n tau Mx fd : ℝ) (hs : 0 < s) (hn : 0 < n) (htau : 0 < tau)
    (eMx : Mx = exp ((-u ^ 2) / (2 * s ^ 2)) / (s * √(2 * π)))
    (efd : fd = (n + G * x - tau * u * G) * Mx) :
    u * deriv (fun x ↦ (n + G * x - tau * u * G) * (exp ((-u ^ 2) / (2 * s ^ 2)) / (s * √(2 * π)))) x = ((n + G * x) * Mx - fd) / tau := by
  subst efd eMx
  have hder : HasDerivAt (fun x ↦ (n + G * x - tau * u * G) * (exp ((-u ^ 2) / (2 * s ^ 2)) / (s * √(2 * π)))) _ x :=
    ((((hasDerivAt_id' _).const_mul G).const_add n).sub_const (tau * u * G)).mul_const (exp ((-u ^ 2) / (2 * s ^ 2)) / (s * √(2 * π)))
  rw [hder.deriv]
  field_simp
  ring

/-- The flux Js, given by the source density over the sum of gap and wall resistances, satisfies the wall law at the wall density n1 − Js·L1/D1. -/
theorem gap_flux_satisfies_wall_law (g L1 D1 v1 n1 Js : ℝ) (hg : 0 < g) (hL1 : 0 < L1) (hD1 : 0 < D1) (hv1 : 0 < v1)
    (hn1 : 0 < n1) (hne : L1 / D1 + 4 / v1 * (1 / g - 1 / 2) ≠ 0) (hne1 : 1 - g / 2 ≠ 0)
    (eJs : Js = n1 / (L1 / D1 + 4 / v1 * (1 / g - 1 / 2))) :
    (n1 - Js * L1 / D1) * v1 / 4 * g / (1 - g / 2) = Js := by
  subst eJs
  grind

/-- At a given source density, the flux Jp falls short of Js by the fraction (g/2)/(1 + g·v1·L1/(4·D1)). -/
theorem relative_shortfall_of_uncorrected_flux (g L1 D1 v1 n1 Jp Js : ℝ) (hg : 0 < g) (hL1 : 0 < L1) (hD1 : 0 < D1) (hv1 : 0 < v1)
    (hn1 : 0 < n1) (hne : L1 / D1 + 4 / v1 * (1 / g - 1 / 2) ≠ 0) (hne1 : Js ≠ 0)
    (eJp : Jp = n1 / (L1 / D1 + 4 / (g * v1)))
    (eJs : Js = n1 / (L1 / D1 + 4 / v1 * (1 / g - 1 / 2))) :
    1 - Jp / Js = g / 2 / (1 + g * v1 * L1 / (4 * D1)) := by
  subst eJs eJp
  field_simp
  ring

/-- Dividing the apparent loss probability g/(1 − g/2) by one plus half of itself gives back the true loss probability g. -/
theorem loss_probability_from_apparent_value (g : ℝ) (hg : 0 < g) (hne : 1 + g / (1 - g / 2) / 2 ≠ 0) (hne1 : 1 - g / 2 ≠ 0) :
    g / (1 - g / 2) / (1 + g / (1 - g / 2) / 2) = g := by
  grind

end NetFluxOfRadicalsToA
